import Mathlib

/-!
# A capacitive series switch in a matched line

A switch that is off acts as a lumped capacitance C in series between a source and a load. The source impedance and the load are both equal to the real line impedance Z₀, and the circuit is linear and in a sinusoidal steady state at angular frequency ω. The symbol y = 1/(2ωCZ₀) is the magnitude of the switch's reactance divided by 2Z₀. The symbol t is ω times the time, and the source voltage divided by its amplitude is cos t. The symbol u is the voltage across the switch divided by the same amplitude. The load power with a direct connection, divided by the load power with the switch in place, is 1 + y². Adding resistance and reactance as if their voltages were in phase would give (1 + y)² instead.
-/

open Real

namespace ACapacitiveSeriesSwitchInA

/-- The sinusoidal switch voltage u = (cos t + sin t / y)/(1 + 1/y²) satisfies the voltage equation of the loop, u′/y + u = cos t, where u′ is the derivative with respect to t. -/
theorem off_switch_voltage_satisfies_loop_equation (y t u : ℝ) (hy : 0 < y) (ht : 0 < t) (eu : u = (cos t + sin t / y) / (1 + 1 / y ^ 2)) :
    deriv (fun t ↦ (cos t + sin t / y) / (1 + 1 / y ^ 2)) t / y + u = cos t := by
  subst eu
  have hder : HasDerivAt (fun t ↦ (cos t + sin t / y) / (1 + 1 / y ^ 2)) _ t :=
    ((hasDerivAt_id' _).cos.fun_add ((hasDerivAt_id' _).sin.div_const y)).div_const (1 + 1 / y ^ 2)
  rw [hder.deriv]
  field_simp
  ring

/-- The power ratio (1 + y)² from in-phase addition, divided by the correct power ratio 1 + y², equals 2 − (1 − y)²/(1 + y²). -/
theorem in_phase_power_ratio_over_correct_power_ratio (y : ℝ) (hy : 0 < y) :
    (1 + y) ^ 2 / (1 + y ^ 2) = 2 - (1 - y) ^ 2 / (1 + y ^ 2) := by
  field_simp
  ring

end ACapacitiveSeriesSwitchInA
